import Mathlib

/-!
# Temperature sensitivity of carrier escape from an InGaN/GaN quantum well

Electrons or holes are exchanged between an InGaN quantum well and a GaN reservoir on one side of it. The bands are flat, and both populations are nondegenerate and thermal at the lattice temperature T. The reservoir is uniform, every carrier reaching the well from it is captured, and one spin-degenerate parabolic subband is counted in the well.

Here ts is the thermal energy k_B·T, hs is Planck's constant h, and ms is the carrier mass, equal in well and barrier. Es is the barrier from the subband edge to the GaN band edge (counted downward for holes), and Lr is the reservoir width. The escape time is (hs/ts)·exp(Es/ts). The equilibrium ratio of reservoir to well population, both per area, is Lr·√(2π·ms·ts)/hs·exp(−Es/ts).
-/

open Real

namespace TemperatureSensitivityOfCarrierEscapeFrom

/-- At fixed barrier, the logarithmic derivative of the escape time with respect to the logarithm of temperature is −(1 + Es/ts). -/
theorem escape_time_log_derivative_in_temperature (ts hs Es : ℝ) (hts : 0 < ts) (hhs : 0 < hs) (hEs : 0 < Es) :
    ts * deriv (fun ts ↦ log (hs / ts * exp (Es / ts))) ts = -(1 + Es / ts) := by
  have hder : HasDerivAt (fun ts ↦ log (hs / ts * exp (Es / ts))) _ ts :=
    (((hasDerivAt_const _ hs).fun_div (hasDerivAt_id' _) (by positivity)).fun_mul ((hasDerivAt_const _ Es).fun_div (hasDerivAt_id' _) (by positivity)).exp).log (by positivity)
  rw [hder.deriv]
  field_simp
  ring

/-- At fixed barrier, mass and reservoir width, the logarithmic derivative of the equilibrium reservoir-to-well population ratio with respect to the logarithm of temperature is 1/2 + Es/ts. -/
theorem population_ratio_log_derivative_in_temperature (ms ts hs Es Lr : ℝ) (hms : 0 < ms) (hts : 0 < ts) (hhs : 0 < hs) (hEs : 0 < Es)
    (hLr : 0 < Lr) :
    ts * deriv (fun ts ↦ log (Lr * √(2 * π * ms * ts) / hs * exp ((-Es) / ts))) ts = 1 / 2 + Es / ts := by
  have hder : HasDerivAt (fun ts ↦ log (Lr * √(2 * π * ms * ts) / hs * exp ((-Es) / ts))) _ ts :=
    ((((((hasDerivAt_id' _).const_mul (2 * π * ms)).sqrt (by positivity)).const_mul Lr).div_const hs).fun_mul ((hasDerivAt_const _ (-Es)).fun_div (hasDerivAt_id' _) (by positivity)).exp).log (by positivity)
  rw [hder.deriv]
  field_simp
  rw [Real.sq_sqrt (by positivity)]
  ring

end TemperatureSensitivityOfCarrierEscapeFrom
